import Mathlib

/-!
# Ionisation energy from a charged liquid jet

A straight, charged liquid jet lies on the axis of a grounded cylinder of radius B. Its streaming charge per unit length is L > 0, k is the vacuum permittivity, and space charge outside the jet is neglected. At distance s from the axis, between jet and cylinder, this charge alone gives the static potential L/(2πk) · ln(B/s).

For photoemission, a negative bias is added that makes the total surface potential p negative, so that electrons emitted with zero kinetic energy can reach the cylinder. The photon energy is hs, and J is the vertical ionisation energy, measured from the vacuum level just outside the surface. With the elementary charge q and a constant offset d of the energy scale, photoelectrons without energy loss form a peak at hs − J − qp + d, and the zero-energy electrons mark the cutoff at −qp + d.
-/

open Real

namespace IonisationEnergyFromAChargedLiquid

/-- For the logarithmic potential of the streaming charge, the outward electric flux per unit length through a coaxial cylinder of radius s is L/k. -/
theorem flux_per_length_of_logarithmic_potential (s B L k : ℝ) (hs : 0 < s) (hB : 0 < B) (hL : 0 < L) (hk : 0 < k) :
    (-2) * π * s * deriv (fun s ↦ L / (2 * π * k) * log (B / s)) s = L / k := by
  have hder : HasDerivAt (fun s ↦ L / (2 * π * k) * log (B / s)) _ s :=
    (((hasDerivAt_const _ B).fun_div (hasDerivAt_id' _) (by positivity)).log (by positivity)).const_mul (L / (2 * π * k))
  rw [hder.deriv]
  field_simp
  ring

/-- The photon energy minus the energy difference between peak and cutoff equals the vertical ionisation energy J. -/
theorem ionisation_energy_from_peak_and_cutoff (hs J q p d : ℝ) :
    hs - (hs - J - q * p + d - ((-q) * p + d)) = J := by
  ring

end IonisationEnergyFromAChargedLiquid
